import Mathlib

/-!
# Delay of a Wire with Repeaters

A wire of total resistance Rw and total capacitance Cw is cut into k equal sections. Each section is driven by an inverter of size s and loaded by another of the same size. An inverter of size s has output resistance Rg/s and input capacitance s·Cg, so Rg and Cg are the values at size 1; its output capacitance is neglected. D is the total delay, k times the delay of one section, in which lumped RC products have weight a and distributed ones weight b.

At the inverter size that minimises D, n and n + 1 sections can give equal delays. This common delay exceeds the minimum for a real-valued section count by a·Rg·Cg·(√(n + 1) − √n)², where n is the smaller of the two counts.
-/

open Real

namespace DelayOfAWireWithRepeaters

/-- The total delay D is the sum of four RC terms: inverter resistance with wire capacitance, wire resistance with inverter capacitance, inverter resistance with inverter capacitance, and wire resistance with wire capacitance. The first varies as 1/s, the second as s, the third as k and the fourth as 1/k. -/
theorem repeater_delay_eq_sum_of_four_terms (a b Rw Cw Rg Cg k s D : ℝ) (ha : 0 < a) (hb : 0 < b) (hRw : 0 < Rw) (hCw : 0 < Cw)
    (hRg : 0 < Rg) (hCg : 0 < Cg) (hk : 0 < k) (hs : 0 < s)
    (eD : D = k * (a * Rg / s * (Cw / k + s * Cg) + Rw / k * (b * Cw / k + a * s * Cg))) :
    D = a * Rg * Cw / s + a * Rw * Cg * s + a * k * Rg * Cg + b * Rw * Cw / k := by
  subst eD
  field_simp
  ring

/-- The excess delay at the crossover between n and n + 1 sections, in units of a·Rg·Cg, can be written as (√(n + 1) − √n)² or equally as 1/(√(n + 1) + √n)². -/
theorem crossover_excess_factor_eq_inv_sq_sum_sqrt (n : ℝ) (hn : 0 < n) :
    (√(n + 1) - √n) ^ 2 = 1 / (√(n + 1) + √n) ^ 2 := by
  grind

end DelayOfAWireWithRepeaters
